import Mathlib

/-!
# Spectral hole burning: hole width and power broadening

A monochromatic laser of intensity I burns a spectral hole in a flat inhomogeneous band of dye molecules in a glass. Each molecule has a ground, an excited and a metastable state and obeys the optical Bloch equations. The sample is optically thin, burning reaches a steady state, and a weak probe reads the hole. Widths are full widths at half maximum in ordinary frequency.

Gs is the unsaturated homogeneous width Γ, ss is the saturation parameter s = I/Iₛ with saturation intensity Iₛ, and x is a molecule's transition frequency minus the laser frequency. In this model, a molecule's fractional loss of absorption is proportional to s/(1 + s + 4x²/Γ²), and the probed hole has width w = Γ(1 + √(1 + s)); both results are taken as given. The symbol ex is the relative excess ε = w/(2Γ) − 1, so √(1 + s) = 1 + 2ε.
-/

open Real

namespace SpectralHoleBurningHoleWidthAnd

/-- For positive s and Γ, the burnt profile s/(1 + s + 4x²/Γ²) equals (πΓ/2)·s/√(1 + s) times the unit-area Lorentzian in x of full width Γ√(1 + s). -/
theorem burnt_profile_is_power_broadened_lorentzian (ss Gs x : ℝ) (hss : 0 < ss) (hGs : 0 < Gs) (hne : 1 + ss + 4 * x ^ 2 / Gs ^ 2 ≠ 0)
    (hne1 : x ^ 2 + Gs ^ 2 * (1 + ss) / 4 ≠ 0) :
    ss / (1 + ss + 4 * x ^ 2 / Gs ^ 2) = π * Gs / 2 * (ss / √(1 + ss)) * (Gs * √(1 + ss) / (2 * π)) / (x ^ 2 + Gs ^ 2 * (1 + ss) / 4) := by
  field_simp
  ring

/-- For positive s and Γ, the hole width w = Γ(1 + √(1 + s)) satisfies w(w − 2Γ) = Γ²s. -/
theorem hole_width_quadratic_relation (ss Gs : ℝ) (hss : 0 < ss) (hGs : 0 < Gs) :
    Gs * (1 + √(1 + ss)) * (Gs * (1 + √(1 + ss)) - 2 * Gs) = Gs ^ 2 * ss := by
  grind

/-- For a positive relative excess ε, the expression (1 + 2ε)² − 1 for the saturation parameter equals 4ε(1 + ε). -/
theorem saturation_parameter_in_terms_of_width_excess (ex : ℝ) (hex : 0 < ex) :
    (1 + 2 * ex) ^ 2 - 1 = 4 * ex * (1 + ex) := by
  ring

end SpectralHoleBurningHoleWidthAnd
